import Mathlib

/-!
# Dopant dose held at an advancing germanide front: the exponential weight and a Gaussian implant

A planar germanide front advances into implanted germanium. Depth u is measured from the original surface, and s is the consumed depth. All dopant reached enters an initially empty, well-mixed interface layer of constant width w. The layer loses dopant only to new germanide, which forms at k times the layer's concentration and r times the consumed thickness (k, r constant). With the retention length λ = w/(rk), the layer holds the dose Q(s) = ∫₀ˢ N(u) exp(−(s − u)/λ) du, where N(u) is the implanted concentration. The exponential weight is the surviving fraction of dopant captured at depth u ≤ s. For a Gaussian implant, N(u) is proportional to exp(−(u − rp)²/(2 sg²)), with peak depth rp and standard deviation sg. Both L and Lg denote λ. The theorems are algebra and calculus steps concerning the integrand of Q.
-/

open Real

namespace DopantDoseHeldAtAnAdvancing

/-- For positive u, s, rp, sg and Lg, the exponents of the Gaussian implant and of the survival weight add up to a Gaussian exponent of the same width centred at rp + sg²/Lg, plus the terms sg²/(2 Lg²) − (s − rp)/Lg, which do not contain the depth u. -/
theorem gaussian_dose_exponent_complete_square (u s rp sg Lg : ℝ) (hu : 0 < u) (hs : 0 < s) (hrp : 0 < rp) (hsg : 0 < sg) (hLg : 0 < Lg) :
    (-(u - rp) ^ 2) / (2 * sg ^ 2) - (s - u) / Lg = (-(u - rp - sg ^ 2 / Lg) ^ 2) / (2 * sg ^ 2) + sg ^ 2 / (2 * Lg ^ 2) - (s - rp) / Lg := by
  field_simp
  ring

/-- For positive u, s and L, the derivative of the survival weight exp(−(s − u)/L) with respect to the retention length L, at fixed depths u and s, is (s − u) exp(−(s − u)/L)/L². -/
theorem survival_weight_deriv_retention_length (u s L : ℝ) (hu : 0 < u) (hs : 0 < s) (hL : 0 < L) :
    deriv (fun L ↦ exp ((-(s - u)) / L)) L = (s - u) * exp ((-(s - u)) / L) / L ^ 2 := by
  have hder : HasDerivAt (fun L ↦ exp ((-(s - u)) / L)) _ L :=
    ((hasDerivAt_const _ (-(s - u))).fun_div (hasDerivAt_id' _) (by positivity)).exp
  rw [hder.deriv]
  ring

end DopantDoseHeldAtAnAdvancing
